import Mathlib

/-!
# Wall velocity gradients and a depletion exponent for channel and tube electrodes

A Newtonian liquid with constant properties flows through a flat channel or a round tube with an electrode in the wall. The flow is steady, laminar and fully developed, without slip, and the channel is much wider than high. Vs is the volume flow rate, hs half the channel height, ds the channel width and ra the tube radius; y is the distance from the electrode wall of the channel and r the distance from the tube axis. The parabolic velocity profiles are taken as given.

The last theorem concerns a channel electrode of length xs along the flow that spans the width, opposite an inert wall. The reactant, with diffusion coefficient Ds, has zero concentration C on the electrode and diffuses only across the height. The exponent belongs to an upper bound, decaying exponentially with xs, on the integral of velocity times C² over the height.
-/

open Real

namespace WallVelocityGradientsAndADepletion

/-- For the parabolic velocity profile in the channel, the derivative of the velocity with respect to y at the electrode wall is 3·Vs/(2·hs²·ds). -/
theorem channel_wall_velocity_gradient (hs ds Vs : ℝ) (hhs : 0 < hs) (hds : 0 < ds) (hVs : 0 < Vs) :
    deriv (fun y ↦ 3 * Vs * y * (2 * hs - y) / (4 * hs ^ 3 * ds)) 0 = 3 * Vs / (2 * hs ^ 2 * ds) := by
  have hder : HasDerivAt (fun y ↦ 3 * Vs * y * (2 * hs - y) / (4 * hs ^ 3 * ds)) _ 0 :=
    (((hasDerivAt_id' _).const_mul (3 * Vs)).fun_mul ((hasDerivAt_id' _).const_sub (2 * hs))).div_const (4 * hs ^ 3 * ds)
  rw [hder.deriv]
  field_simp
  ring

/-- For the parabolic velocity profile in the tube, the negative derivative of the velocity with respect to r at the wall is 4·Vs/(π·ra³). -/
theorem tube_wall_velocity_gradient (Vs ra : ℝ) (hVs : 0 < Vs) (hra : 0 < ra) :
    -deriv (fun r ↦ 2 * Vs * (ra ^ 2 - r ^ 2) / (π * ra ^ 4)) ra = 4 * Vs / (π * ra ^ 3) := by
  have hder : HasDerivAt (fun r ↦ 2 * Vs * (ra ^ 2 - r ^ 2) / (π * ra ^ 4)) _ ra :=
    ((((hasDerivAt_id' _).fun_pow 2).const_sub (ra ^ 2)).const_mul (2 * Vs)).div_const (π * ra ^ 4)
  rw [hder.deriv]
  field_simp
  ring

/-- With the midplane velocity u₀ = 3·Vs/(4·hs·ds), the exponent π²·Ds·xs/(8·hs²·u₀) equals π²·g/6, where g = Ds·xs·ds/(hs·Vs). -/
theorem depletion_exponent_from_flow_rate (Ds hs ds Vs xs : ℝ) (hDs : 0 < Ds) (hhs : 0 < hs) (hds : 0 < ds) (hVs : 0 < Vs)
    (hxs : 0 < xs) :
    π ^ 2 * Ds * xs / (8 * hs ^ 2 * (3 * Vs / (4 * hs * ds))) = π ^ 2 * (Ds * xs * ds / (hs * Vs)) / 6 := by
  field_simp
  ring

end WallVelocityGradientsAndADepletion
